import Mathlib

/-!
# Ladder commutators and level energies of Morse bonds

A bond of reduced mass μ and displacement r has the Morse potential D(exp(−2ar) − 2exp(−ar)). Put ε = ħ²a²/(2μ), v = 2√(2μD)/(ħa) and j = (v−1)/2, so that D = εv²/4. The following are taken as premises. The bound level with quantum number n < j has energy −ε(j−n)². The ladder operators K₋ and K₊ lower and raise n by one, with factors √(n(v−n)) and √((n+1)(v−n−1)); raising requires level n+1 to be bound. Their rescaled forms are b = K₋/√v and b† = K₊/√v. The crossover from boson behaviour is placed where [b, b†] equals 1/2, at n = v/4 − 1/2. For two identical bonds, x and z are the two quantum numbers and w stands for j. The theorems are algebraic identities in positive real variables.
-/

open Real

namespace LadderCommutatorsAndLevelEnergiesOf

/-- The difference n(v−n) − (n+1)(v−n−1) of the squared lowering and raising factors, which is the value of [K₊, K₋] on level n, equals 2(n−j) with j = (v−1)/2. -/
theorem ladder_commutator_value (n v : ℝ) (hn : 0 < n) (hv : 0 < v) :
    n * (v - n) - (n + 1) * (v - n - 1) = 2 * (n - (v - 1) / 2) := by
  ring

/-- The squared raising factor minus the squared lowering factor, divided by v, which is the value of [b, b†] on level n, equals 1 − (2n+1)/v. -/
theorem rescaled_ladder_commutator_value (n v : ℝ) (hn : 0 < n) (hv : 0 < v) :
    ((n + 1) * (v - n - 1) - n * (v - n)) / v = 1 - (2 * n + 1) / v := by
  field_simp
  ring

/-- At the crossover n = v/4 − 1/2, the binding energy expression ε(j−n)² is one quarter of the well depth εv²/4, for every positive v. -/
theorem crossover_binding_energy_is_quarter_depth (v : ℝ) (hv : 0 < v) :
    ((v - 1) / 2 - (v / 4 - 1 / 2)) ^ 2 / (v ^ 2 / 4) = 1 / 4 := by
  field_simp
  ring

/-- In units of ε, the summed binding energy (w−x)² + (w−z)² of two uncoupled identical bonds equals 2(w − (x+z)/2)², which depends on the total number of quanta, plus (x−z)²/2, which depends on their difference. -/
theorem pair_binding_energy_in_total_and_difference_of_quanta (x z w : ℝ) (hx : 0 < x) (hz : 0 < z) (hw : 0 < w) :
    (w - x) ^ 2 + (w - z) ^ 2 = 2 * (w - (x + z) / 2) ^ 2 + (x - z) ^ 2 / 2 := by
  ring

end LadderCommutatorsAndLevelEnergiesOf
